import Mathlib

/-!
# Elastic energy and residual stress in a ring closed over a missing sector

An isotropic, linearly elastic ring at small strain has inner radius a and outer radius b. Unstressed, it lacks a sector of small angle w (in radians); the gap is then pulled shut and joined. The walls are free of traction, there is no body force, and the axial displacement is zero.

The shear modulus is g, Poisson's ratio n, the bulk modulus Kiso or kb, and Lamé's first parameter lam. The principal strains are e1, e2 and e3, with sum tr3. At radius r, the radial stress is srr and the hoop stress stt, tension being positive. Both stresses carry the prefactor Ps = g·w/(2π(1 − n)), which is called PK when written with kb instead of g. Ls is ln(b/a).
-/

open Real

namespace ElasticEnergyAndResidualStressIn

/-- The elastic energy density written with Lamé's first parameter and the shear modulus equals the sum of a volumetric part with the bulk modulus and a deviatoric part with the shear modulus. -/
theorem strain_energy_density_lame_eq_bulk_add_deviatoric (g n e1 e2 e3 Kiso lam tr3 : ℝ) (hg : 0 < g) (hn : 0 < n) (hne : 3 * (1 - 2 * n) ≠ 0)
    (hne1 : 1 - 2 * n ≠ 0) (eKiso : Kiso = 2 * g * (1 + n) / (3 * (1 - 2 * n)))
    (elam : lam = 2 * g * n / (1 - 2 * n)) (etr3 : tr3 = e1 + e2 + e3) :
    lam * tr3 ^ 2 / 2 + g * (e1 ^ 2 + e2 ^ 2 + e3 ^ 2) = Kiso * tr3 ^ 2 / 2 + g * ((e1 - tr3 / 3) ^ 2 + (e2 - tr3 / 3) ^ 2 + (e3 - tr3 / 3) ^ 2) := by
  subst etr3 elam eKiso
  field_simp
  ring

/-- For the given stress formulas of the closed ring, r times the derivative of the radial stress with respect to r equals the hoop stress minus the radial stress. This is the radial balance of forces without body force. -/
theorem closed_ring_stress_satisfies_radial_equilibrium (r a b g n w Ls Ps srr stt : ℝ) (hr : 0 < r) (ha : 0 < a) (hb : 0 < b) (hg : 0 < g)
    (hn : 0 < n) (hw : 0 < w) (hne : 2 * π * (1 - n) ≠ 0) (hne1 : b ^ 2 - a ^ 2 ≠ 0)
    (eLs : Ls = log (b / a)) (ePs : Ps = g * w / (2 * π * (1 - n)))
    (esrr : srr = Ps * (log (r / b) + a ^ 2 * Ls / (b ^ 2 - a ^ 2) * (b ^ 2 / r ^ 2 - 1)))
    (estt : stt = Ps * (1 + log (r / b) - a ^ 2 * Ls / (b ^ 2 - a ^ 2) * (b ^ 2 / r ^ 2 + 1))) :
    r * deriv (fun r ↦ g * w / (2 * π * (1 - n)) * (log (r / b) + a ^ 2 * log (b / a) / (b ^ 2 - a ^ 2) * (b ^ 2 / r ^ 2 - 1))) r = stt - srr := by
  subst estt esrr ePs eLs
  have hder : HasDerivAt (fun r ↦ g * w / (2 * π * (1 - n)) * (log (r / b) + a ^ 2 * log (b / a) / (b ^ 2 - a ^ 2) * (b ^ 2 / r ^ 2 - 1))) _ r :=
    ((((hasDerivAt_id' _).div_const b).log (by positivity)).fun_add ((((hasDerivAt_const _ (b ^ 2)).fun_div ((hasDerivAt_id' _).fun_pow 2) (by positivity)).sub_const 1).const_mul (a ^ 2 * log (b / a) / (b ^ 2 - a ^ 2)))).const_mul (g * w / (2 * π * (1 - n)))
  rw [hder.deriv]
  field_simp
  ring

/-- Expressing the shear modulus through the bulk modulus and Poisson's ratio turns the stress prefactor of the ring into 3·kb·w·(1 − 2n)/(4π(1 − n²)). -/
theorem stress_prefactor_in_terms_of_bulk_modulus (n w kb PK : ℝ) (hn : 0 < n) (hw : 0 < w) (hkb : 0 < kb) (hne : 4 * π * (1 - n ^ 2) ≠ 0)
    (hne1 : 2 * π * (1 - n) ≠ 0)
    (ePK : PK = 3 * kb * w * (1 - 2 * n) / (4 * π * (1 - n ^ 2))) :
    3 * kb * (1 - 2 * n) / (2 * (1 + n)) * w / (2 * π * (1 - n)) = PK := by
  subst ePK
  grind

end ElasticEnergyAndResidualStressIn
